import Mathlib

/-!
# Coulomb and kinetic energy scales of jellium in a periodic cube

Electrons move on a uniform neutralising background in a periodic cube of side Lb and volume Lb³, in Hartree atomic units. Their plane-wave states have wave vectors k = 2πn/Lb, and momentum transfers are q = 2πm/Lb, with integer vectors n and m. The symbol mq is the length |m| of a nonzero m, so that |q| = 2π·mq/Lb. The Coulomb matrix element is taken to be V(q) = 4π/(Lb³|q|²). Moving an electron from k to k + q costs the kinetic energy ½(2π/Lb)²(|m|² + 2n·m). The two algebraic identities below extract the common factor 1/(π·Lb) from both energies. This step shows how the Hartree–Fock stability matrices depend on the cell size, and hence on the density at fixed electron number. In the theorems, Lb and mq are arbitrary positive real numbers.
-/

open Real

namespace CoulombAndKineticEnergyScalesOf

/-- The Coulomb matrix element 4π/(Lb³|q|²) at a momentum transfer of magnitude |q| = 2π·mq/Lb equals 1/(π·Lb·mq²). -/
theorem coulomb_element_in_terms_of_cell_side (Lb mq : ℝ) (hLb : 0 < Lb) (hmq : 0 < mq) :
    4 * π / (Lb ^ 3 * (2 * π * mq / Lb) ^ 2) = 1 / (π * Lb * mq ^ 2) := by
  field_simp
  ring

/-- The kinetic energy prefactor ½(2π/Lb)² equals 2π³/Lb times the Coulomb scale 1/(π·Lb). -/
theorem kinetic_prefactor_in_terms_of_coulomb_scale (Lb : ℝ) (hLb : 0 < Lb) :
    (2 * π / Lb) ^ 2 / 2 = 2 * π ^ 3 / Lb / (π * Lb) := by
  field_simp

end CoulombAndKineticEnergyScalesOf
